import Mathlib

/-!
# Lattice vibrations with statically screening electrons in a doped polar semiconductor

A doped polar semiconductor has one polar lattice mode and free electrons. Longitudinal waves of wave number q are treated electrostatically, with linear response and no friction. Without free electrons, the transverse frequency is t and the squared longitudinal frequency is t² + g². The lattice dielectric function at frequency ω, divided by the constant bound-electron contribution ε∞, is then taken as (t² + g² − ω²)/(t² − ω²). The screening wave number k is given by k² = (e²/(ε₀ε∞)) dn/dμ, with electron density n and chemical potential μ.

In the energy description, u and v are the mass-weighted displacement amplitudes of the ions and the free electrons, and p is the plasma frequency, including ε∞. B = q²(n/m) dμ/dn is the compressional stiffness of the electrons, with effective mass m. The potential energy density, up to a common averaging factor, is (t²u² + (gu − pv)² + Bv²)/2.
-/

open Real

namespace LatticeVibrationsWithStaticallyScreeningElectrons

/-- At the squared frequency t² + g²q²/(q² + k²), the lattice dielectric function divided by ε∞ equals −k²/q². -/
theorem lattice_dielectric_ratio_at_static_screening_frequency (t g k q : ℝ) (ht : 0 < t) (hg : 0 < g) (hk : 0 < k) (hq : 0 < q)
    (hne : t ^ 2 - (t ^ 2 + g ^ 2 * q ^ 2 / (q ^ 2 + k ^ 2)) ≠ 0) :
    (t ^ 2 + g ^ 2 - (t ^ 2 + g ^ 2 * q ^ 2 / (q ^ 2 + k ^ 2))) / (t ^ 2 - (t ^ 2 + g ^ 2 * q ^ 2 / (q ^ 2 + k ^ 2))) = (-k ^ 2) / q ^ 2 := by
  field_simp
  ring

/-- The derivative of the potential energy density with respect to the electron displacement v, at fixed ionic displacement u, is (p² + B)v − gpu. -/
theorem deriv_potential_energy_wrt_electron_displacement (t g p B u v : ℝ) (ht : 0 < t) (hg : 0 < g) (hp : 0 < p) (hB : 0 < B) (hu : 0 < u)
    (hv : 0 < v) :
    deriv (fun v ↦ (t ^ 2 * u ^ 2 + (g * u - p * v) ^ 2 + B * v ^ 2) / 2) v = (p ^ 2 + B) * v - g * p * u := by
  have hder : HasDerivAt (fun v ↦ (t ^ 2 * u ^ 2 + (g * u - p * v) ^ 2 + B * v ^ 2) / 2) _ v :=
    ((((((hasDerivAt_id' _).const_mul p).const_sub (g * u)).fun_pow 2).const_add (t ^ 2 * u ^ 2)).fun_add (((hasDerivAt_id' _).fun_pow 2).const_mul B)).div_const 2
  rw [hder.deriv]
  ring

/-- When the electron displacement is gpu/(p² + B), the potential energy density equals half of u² times t² + g²B/(p² + B). -/
theorem potential_energy_with_electrons_following_lattice (t g p B u : ℝ) (ht : 0 < t) (hg : 0 < g) (hp : 0 < p) (hB : 0 < B) (hu : 0 < u) :
    (t ^ 2 * u ^ 2 + (g * u - p * (g * p * u / (p ^ 2 + B))) ^ 2 + B * (g * p * u / (p ^ 2 + B)) ^ 2) / 2 = u ^ 2 * (t ^ 2 + g ^ 2 * B / (p ^ 2 + B)) / 2 := by
  field_simp
  ring

end LatticeVibrationsWithStaticallyScreeningElectrons
